import Mathlib

/-!
# Scaling exponents of semidilute polymer solutions: the des Cloizeaux law

Chains of N monomers, at monomer concentration c in d dimensions, have isolated size R₀ = aN^ν (ν is nu, a is an N-independent length, dν > 1). Put φ = ca^d, p = 1/(dν−1) and x = c/c* = φN^(dν−1), with c* the overlap concentration. A blob has g = φ^(−p) monomers and size ℓ = ag^ν.

The premises are invariance under regrouping monomers, and finite nonzero limits, as N → ∞ at fixed c, of the osmotic pressure Π, the correlation length ξ and R²/N (R is the root-mean-square end-to-end distance in solution). For 1 ≪ g ≪ N they give Π/kT = A(c/N)x^p, ξ = BR₀x^(−νp) and R² = CR₀²x^(−(2ν−1)p), with positive constants A, B, C and thermal energy kT. The theorems take these forms as given. Lphi, La, LN and LC are the natural logarithms of φ, a, N and C.
-/

open Real

namespace ScalingExponentsOfSemidilutePolymerSolutions

/-- In logarithms: for g = φ^(−p) and ℓ = a g^ν, the concentration g/ℓ^d inside a blob equals the concentration c = φ/a^d of the solution. -/
theorem blob_concentration_eq_solution_concentration (nu d Lphi La : ℝ) (hnu : 0 < nu) (hd : 0 < d) (hne : d * nu - 1 ≠ 0) :
    (-Lphi) / (d * nu - 1) - d * (La + nu * ((-Lphi) / (d * nu - 1))) = Lphi - d * La := by
  field_simp
  ring

/-- In logarithms: the number of blobs per chain, N/g, equals x^p. -/
theorem blobs_per_chain_eq_power_of_overlap_ratio (nu d Lphi LN : ℝ) (hnu : 0 < nu) (hd : 0 < d) (hne : d * nu - 1 ≠ 0) :
    LN - (-Lphi) / (d * nu - 1) = (Lphi + (d * nu - 1) * LN) / (d * nu - 1) := by
  field_simp
  ring

/-- In logarithms: the reduced semidilute pressure Πa^d/(A kT) = (φ/N) x^p equals the des Cloizeaux power φ^(dν/(dν−1)), which does not contain N. -/
theorem chain_length_cancels_in_pressure (nu d Lphi LN : ℝ) (hnu : 0 < nu) (hd : 0 < d) (hne : d * nu - 1 ≠ 0) :
    Lphi - LN + (Lphi + (d * nu - 1) * LN) / (d * nu - 1) = d * nu * Lphi / (d * nu - 1) := by
  field_simp
  ring

/-- The derivative of the logarithm of the reduced pressure (φ/N) x^p with respect to ln φ, at fixed N, is d/(d − D), where D = 1/ν is the fractal dimension of an isolated chain. -/
theorem pressure_log_slope_in_terms_of_fractal_dimension (nu d Lphi LN : ℝ) (hnu : 0 < nu) (hd : 0 < d) (hne : d * nu - 1 ≠ 0)
    (hne1 : d - 1 / nu ≠ 0) :
    deriv (fun Lphi ↦ Lphi - LN + (Lphi + (d * nu - 1) * LN) / (d * nu - 1)) Lphi = d / (d - 1 / nu) := by
  have hder : HasDerivAt (fun Lphi ↦ Lphi - LN + (Lphi + (d * nu - 1) * LN) / (d * nu - 1)) _ Lphi :=
    ((hasDerivAt_id' _).sub_const LN).fun_add (((hasDerivAt_id' _).add_const ((d * nu - 1) * LN)).div_const (d * nu - 1))
  rw [hder.deriv]
  field_simp
  ring

/-- In logarithms: the reduced correlation length ξ/(Ba) = N^ν x^(−νp) equals φ^(−ν/(dν−1)), which does not contain N. -/
theorem chain_length_cancels_in_correlation_length (nu d Lphi LN : ℝ) (hnu : 0 < nu) (hd : 0 < d) (hne : d * nu - 1 ≠ 0) :
    nu * LN - nu * (Lphi + (d * nu - 1) * LN) / (d * nu - 1) = (-nu) * Lphi / (d * nu - 1) := by
  grind

/-- In logarithms: Π/(A kT) = a^(−d) φ^(dνp) equals ℓ^(−d), the inverse volume of a blob of size ℓ = a φ^(−νp). -/
theorem pressure_scale_eq_inverse_blob_volume (nu d Lphi La : ℝ) (hnu : 0 < nu) (hd : 0 < d) (hne : d * nu - 1 ≠ 0) :
    (-d) * La + d * nu * Lphi / (d * nu - 1) = (-d) * (La - nu * Lphi / (d * nu - 1)) := by
  ring

/-- In logarithms: the reduced mean square chain size R²/(Ca²) = N^(2ν) x^(−(2ν−1)p) equals N φ^(−(2ν−1)/(dν−1)). -/
theorem mean_square_chain_size_in_terms_of_concentration (nu d Lphi LN : ℝ) (hnu : 0 < nu) (hd : 0 < d) (hne : d * nu - 1 ≠ 0) :
    2 * nu * LN - (2 * nu - 1) * (Lphi + (d * nu - 1) * LN) / (d * nu - 1) = LN - (2 * nu - 1) * Lphi / (d * nu - 1) := by
  grind

/-- In logarithms: with R² = C a² N φ^(−(2ν−1)p), the number (c/N) R^d of chains in a volume R^d equals C^(d/2) (N/g)^(d/2−1). -/
theorem chains_per_chain_volume_in_terms_of_blobs_per_chain (nu d Lphi LN LC : ℝ) (hnu : 0 < nu) (hd : 0 < d) (hne : d * nu - 1 ≠ 0) :
    Lphi - LN + d / 2 * (LC + LN - (2 * nu - 1) * Lphi / (d * nu - 1)) = d / 2 * LC + (d / 2 - 1) * (LN + Lphi / (d * nu - 1)) := by
  field_simp
  ring

/-- For the Flory value ν = 3/(d+2), the exponent dν/(dν−1) with which the pressure depends on concentration equals 3d/(2d−2). -/
theorem pressure_exponent_at_flory_value (d : ℝ) (hd : 0 < d) (hne : d * (3 / (d + 2)) - 1 ≠ 0) (hne1 : 2 * d - 2 ≠ 0) :
    d * (3 / (d + 2)) / (d * (3 / (d + 2)) - 1) = 3 * d / (2 * d - 2) := by
  grind

/-- For the Flory value ν = 3/(d+2), the exponent νp in ξ ∝ c^(−νp) equals 3/(2d−2). -/
theorem correlation_length_exponent_at_flory_value (d : ℝ) (hd : 0 < d) (hne : d * (3 / (d + 2)) - 1 ≠ 0) (hne1 : 2 * d - 2 ≠ 0) :
    3 / (d + 2) / (d * (3 / (d + 2)) - 1) = 3 / (2 * d - 2) := by
  grind

/-- For the Flory value ν = 3/(d+2), the exponent (2ν−1)p in R² ∝ N c^(−(2ν−1)p) equals (4−d)/(2d−2). -/
theorem chain_size_exponent_at_flory_value (d : ℝ) (hd : 0 < d) (hne : d * (3 / (d + 2)) - 1 ≠ 0) (hne1 : 2 * d - 2 ≠ 0) :
    (2 * (3 / (d + 2)) - 1) / (d * (3 / (d + 2)) - 1) = (4 - d) / (2 * d - 2) := by
  grind

/-- The des Cloizeaux exponent dν/(dν−1) minus the mean-field pressure exponent 2 equals (2−dν)/(dν−1). -/
theorem pressure_exponent_minus_mean_field_exponent (nu d : ℝ) (hnu : 0 < nu) (hd : 0 < d) (hne : d * nu - 1 ≠ 0) :
    d * nu / (d * nu - 1) - 2 = (2 - d * nu) / (d * nu - 1) := by
  field_simp
  ring

end ScalingExponentsOfSemidilutePolymerSolutions
